import Mathlib

/-!
# Methane slip in a wall-fed cylindrical burner

Hot gas carrying a trace of methane enters the core of a cylindrical burner uniformly through its porous side wall. One end is closed and feeds nothing, and the gas leaves at the other. The flow is steady, density and temperature are uniform, and composition and axial velocity are uniform over each cross-section. There is no axial mixing. Methane is lost in the core by a first-order reaction.

The symbol a is kR/(2v), where k is the first-order rate constant, R the core radius and v the velocity of the entering hot gas normal to the wall. The symbol x is the distance from the closed end divided by the length of the porous wall. The fraction of the entering methane that survives to the outlet is 1/(1 + a).
-/

open Real

namespace MethaneSlipInAWallFed

/-- The two-term approximation 1/a − 1/a² underestimates the surviving methane fraction 1/(1 + a) by the relative amount 1/a². -/
theorem relative_shortfall_of_two_term_surviving_fraction (a : ℝ) (ha : 0 < a) :
    1 - (1 + a) * (1 / a - 1 / a ^ 2) = 1 / a ^ 2 := by
  field_simp
  ring

/-- A uniform methane concentration in the core, equal to 1/(1 + a) times that in the entering hot gas, satisfies the steady methane balance. In scaled form, the derivative of the axial methane flow with respect to x plus the reaction loss equals the supply through the wall, which is 1. -/
theorem uniform_concentration_satisfies_methane_balance (a x : ℝ) (ha : 0 < a) (hx : 0 < x) :
    deriv (fun x ↦ x / (1 + a)) x + a / (1 + a) = 1 := by
  have hder : HasDerivAt (fun x ↦ x / (1 + a)) _ x :=
    (hasDerivAt_id' _).div_const (1 + a)
  rw [hder.deriv]
  field_simp

end MethaneSlipInAWallFed
